import Mathlib

/-!
# Real level shift and its back correction in second-order perturbation theory

In second-order Rayleigh–Schrödinger perturbation theory, a real level shift sh is added to every energy denominator. Each theorem concerns one perturber |k⟩, a normalised eigenvector of the zeroth-order Hamiltonian orthogonal to the reference |0⟩. Its denominator Dk is its zeroth-order energy minus that of the reference. Its coupling is Vk = ⟨k|H|0⟩, with H the real symmetric Hamiltonian.

Without shift, its amplitude is −Vk/Dk and its second-order energy term is −Vk²/Dk. For a trial amplitude t, its term in the unshifted Hylleraas functional is Dk·t² + 2·Vk·t.

The shifted amplitude is ts = −Vk/(Dk + sh), the shifted energy term is fs = Vk·ts, and the back-corrected term is fc = fs − sh·ts². Further, rk = sh/(Dk + sh), and x is the shift in units of Dk. The theorems take Dk, Vk, sh and t to be positive.
-/

open Real

namespace RealLevelShiftAndItsBack

/-- The Hylleraas term equals the unshifted second-order term −Vk²/Dk plus Dk times the squared deviation of the trial amplitude t from the unshifted amplitude −Vk/Dk. -/
theorem hylleraas_term_completed_square (Dk Vk t : ℝ) (hDk : 0 < Dk) (hVk : 0 < Vk) (ht : 0 < t) :
    Dk * t ^ 2 + 2 * Vk * t = (-Vk ^ 2) / Dk + Dk * (t + Vk / Dk) ^ 2 := by
  field_simp
  ring

/-- The derivative of the Hylleraas term with respect to the trial amplitude t is 2(Dk·t + Vk). -/
theorem hylleraas_term_deriv_amplitude (Dk Vk t : ℝ) (hDk : 0 < Dk) (hVk : 0 < Vk) (ht : 0 < t) :
    deriv (fun t ↦ Dk * t ^ 2 + 2 * Vk * t) t = 2 * (Dk * t + Vk) := by
  have hder : HasDerivAt (fun t ↦ Dk * t ^ 2 + 2 * Vk * t) _ t :=
    (((hasDerivAt_id' _).fun_pow 2).const_mul Dk).fun_add ((hasDerivAt_id' _).const_mul (2 * Vk))
  rw [hder.deriv]
  ring

/-- The back-corrected energy term equals the unshifted Hylleraas term evaluated at the shifted amplitude. -/
theorem corrected_term_eq_hylleraas_at_shifted_amplitude (Dk Vk sh ts fs fc : ℝ) (hDk : 0 < Dk) (hVk : 0 < Vk) (hsh : 0 < sh)
    (ets : ts = (-Vk) / (Dk + sh)) (efs : fs = Vk * ts) (efc : fc = fs - sh * ts ^ 2) :
    fc = Dk * ts ^ 2 + 2 * Vk * ts := by
  subst efc efs ets
  field_simp
  ring

/-- The back-corrected energy term equals −Vk²(Dk + 2·sh)/(Dk + sh)². -/
theorem corrected_term_closed_form (Dk Vk sh ts fs fc : ℝ) (hDk : 0 < Dk) (hVk : 0 < Vk) (hsh : 0 < sh)
    (ets : ts = (-Vk) / (Dk + sh)) (efs : fs = Vk * ts) (efc : fc = fs - sh * ts ^ 2) :
    fc = (-Vk ^ 2) * (Dk + 2 * sh) / (Dk + sh) ^ 2 := by
  subst efc efs ets
  field_simp
  ring

/-- The back-corrected energy term is the unshifted term −Vk²/Dk multiplied by 1 − sh²/(Dk + sh)². -/
theorem corrected_term_eq_unshifted_term_times_factor (Dk Vk sh ts fs fc : ℝ) (hDk : 0 < Dk) (hVk : 0 < Vk) (hsh : 0 < sh)
    (ets : ts = (-Vk) / (Dk + sh)) (efs : fs = Vk * ts) (efc : fc = fs - sh * ts ^ 2) :
    fc = (-(Vk ^ 2 / Dk)) * (1 - sh ^ 2 / (Dk + sh) ^ 2) := by
  subst efc efs ets
  field_simp
  ring

/-- The shifted amplitude is the unshifted amplitude times 1 − rk, so rk is the fraction of the amplitude that the shift removes. -/
theorem shift_removes_fraction_of_amplitude (Dk Vk sh rk ts : ℝ) (hDk : 0 < Dk) (hVk : 0 < Vk) (hsh : 0 < sh)
    (erk : rk = sh / (Dk + sh)) (ets : ts = (-Vk) / (Dk + sh)) :
    ts = (-(Vk / Dk)) * (1 - rk) := by
  subst ets erk
  field_simp
  ring

/-- The shifted energy term minus the unshifted term equals (Vk²/Dk)·rk. -/
theorem shifted_term_error_linear_in_removed_fraction (Dk Vk sh ts fs rk : ℝ) (hDk : 0 < Dk) (hVk : 0 < Vk) (hsh : 0 < sh)
    (ets : ts = (-Vk) / (Dk + sh)) (efs : fs = Vk * ts) (erk : rk = sh / (Dk + sh)) :
    fs + Vk ^ 2 / Dk = Vk ^ 2 / Dk * rk := by
  subst erk efs ets
  field_simp
  ring

/-- The back-corrected energy term minus the unshifted term equals (Vk²/Dk)·rk². -/
theorem corrected_term_error_quadratic_in_removed_fraction (Dk Vk sh ts fs fc rk : ℝ) (hDk : 0 < Dk) (hVk : 0 < Vk) (hsh : 0 < sh)
    (ets : ts = (-Vk) / (Dk + sh)) (efs : fs = Vk * ts) (efc : fc = fs - sh * ts ^ 2)
    (erk : rk = sh / (Dk + sh)) :
    fc + Vk ^ 2 / Dk = Vk ^ 2 / Dk * rk ^ 2 := by
  subst erk efc efs ets
  field_simp
  ring

/-- With the shift written as x·Dk, the derivative of the shifted energy term with respect to x at x = 0 is Vk²/Dk. -/
theorem shifted_term_deriv_relative_shift_at_zero (Dk Vk : ℝ) (hDk : 0 < Dk) (hVk : 0 < Vk) (hne : Dk + 0 * Dk ≠ 0) :
    deriv (fun x ↦ Vk * ((-Vk) / (Dk + x * Dk))) 0 = Vk ^ 2 / Dk := by
  have hder : HasDerivAt (fun x ↦ Vk * ((-Vk) / (Dk + x * Dk))) _ 0 :=
    ((hasDerivAt_const _ (-Vk)).fun_div (((hasDerivAt_id' _).mul_const Dk).const_add Dk) (by positivity)).const_mul Vk
  rw [hder.deriv]
  field_simp
  ring

/-- The derivative of the shifted energy term with respect to the shift equals the square of the shifted amplitude. -/
theorem shifted_term_deriv_shift_eq_amplitude_sq (Dk Vk sh ts : ℝ) (hDk : 0 < Dk) (hVk : 0 < Vk) (hsh : 0 < sh)
    (ets : ts = (-Vk) / (Dk + sh)) :
    deriv (fun sh ↦ Vk * ((-Vk) / (Dk + sh))) sh = ts ^ 2 := by
  subst ets
  have hder : HasDerivAt (fun sh ↦ Vk * ((-Vk) / (Dk + sh))) _ sh :=
    ((hasDerivAt_const _ (-Vk)).fun_div ((hasDerivAt_id' _).const_add Dk) (by positivity)).const_mul Vk
  rw [hder.deriv]
  field_simp
  ring

/-- The derivative of the back-corrected energy term with respect to the shift is 2·sh·Vk²/(Dk + sh)³. -/
theorem corrected_term_deriv_shift (Dk Vk sh : ℝ) (hDk : 0 < Dk) (hVk : 0 < Vk) (hsh : 0 < sh) :
    deriv (fun sh ↦ Vk * ((-Vk) / (Dk + sh)) - sh * ((-Vk) / (Dk + sh)) ^ 2) sh = 2 * sh * Vk ^ 2 / (Dk + sh) ^ 3 := by
  have hder : HasDerivAt (fun sh ↦ Vk * ((-Vk) / (Dk + sh)) - sh * ((-Vk) / (Dk + sh)) ^ 2) _ sh :=
    (((hasDerivAt_const _ (-Vk)).fun_div ((hasDerivAt_id' _).const_add Dk) (by positivity)).const_mul Vk).fun_sub ((hasDerivAt_id' _).fun_mul (((hasDerivAt_const _ (-Vk)).fun_div ((hasDerivAt_id' _).const_add Dk) (by positivity)).fun_pow 2))
  rw [hder.deriv]
  grind

/-- At fixed coupling and shift, the derivative of the back-corrected energy term with respect to the denominator Dk is Vk²(Dk + 3·sh)/(Dk + sh)³. -/
theorem corrected_term_deriv_denominator (Dk Vk sh : ℝ) (hDk : 0 < Dk) (hVk : 0 < Vk) (hsh : 0 < sh) :
    deriv (fun Dk ↦ Vk * ((-Vk) / (Dk + sh)) - sh * ((-Vk) / (Dk + sh)) ^ 2) Dk = Vk ^ 2 * (Dk + 3 * sh) / (Dk + sh) ^ 3 := by
  have hder : HasDerivAt (fun Dk ↦ Vk * ((-Vk) / (Dk + sh)) - sh * ((-Vk) / (Dk + sh)) ^ 2) _ Dk :=
    (((hasDerivAt_const _ (-Vk)).fun_div ((hasDerivAt_id' _).add_const sh) (by positivity)).const_mul Vk).fun_sub ((((hasDerivAt_const _ (-Vk)).fun_div ((hasDerivAt_id' _).add_const sh) (by positivity)).fun_pow 2).const_mul sh)
  rw [hder.deriv]
  grind

end RealLevelShiftAndItsBack
